import Mathlib

/-!
# Occupation of an LO-phonon mode between hot electrons and a colder lattice

A longitudinal optical phonon mode of energy ħω exchanges quanta with an electron gas at temperature T_e and with a colder lattice at T_L. The two reservoirs act independently, and their temperatures and exchange times are constant. The electrons follow the Fermi function with chemical potential μ.

For an electron state of energy E, u = (E − μ)/(k_B T_e), and x = ħω/(k_B T_e). Na and Nb are the Bose occupations of the mode at T_e and at T_L. The relaxation time of the mode's occupation is a1 for exchange with the electrons alone and a2 for decay to the lattice alone; g = a2/a1 is their ratio. N0 is the mean occupation at time zero, and Nt is the mean occupation at time t.
-/

open Real

namespace OccupationOfAnLoPhononMode

/-- The product of Fermi factors for phonon emission (upper electron state full, lower one empty) equals exp(−ħω/(k_B T_e)) times the product for absorption (lower state full, upper one empty). -/
theorem fermi_factors_emission_eq_exp_mul_absorption (u x : ℝ) (hx : 0 < x) :
    1 / (exp (u + x) + 1) * (1 - 1 / (exp u + 1)) = exp (-x) * (1 / (exp u + 1)) * (1 - 1 / (exp (u + x) + 1)) := by
  simp only [Real.exp_add, Real.exp_sub, Real.exp_neg]
  field_simp
  ring

/-- The derivative of the steady occupation (Nb + g·Na)/(1 + g) with respect to the time ratio g is (Na − Nb)/(1 + g)². -/
theorem deriv_steady_occupation_wrt_time_ratio (g Na Nb : ℝ) (hg : 0 < g) (hNa : 0 < Na) (hNb : 0 < Nb) :
    deriv (fun g ↦ (Nb + g * Na) / (1 + g)) g = (Na - Nb) / (1 + g) ^ 2 := by
  have hder : HasDerivAt (fun g ↦ (Nb + g * Na) / (1 + g)) _ g :=
    (((hasDerivAt_id' _).mul_const Na).const_add Nb).fun_div ((hasDerivAt_id' _).const_add 1) (by positivity)
  rw [hder.deriv]
  ring

/-- A mean occupation that relaxes exponentially from N0 to its steady value at the rate 1/a1 + 1/a2 satisfies the rate equation dN/dt = −(N − Na)/a1 − (N − Nb)/a2. -/
theorem exponential_relaxation_satisfies_rate_equation (Na Nb N0 a1 a2 t Nt : ℝ) (hNa : 0 < Na) (hNb : 0 < Nb) (hN0 : 0 < N0) (ha1 : 0 < a1)
    (ha2 : 0 < a2) (ht : 0 < t)
    (eNt : Nt = (Nb / a2 + Na / a1) / (1 / a1 + 1 / a2) + (N0 - (Nb / a2 + Na / a1) / (1 / a1 + 1 / a2)) * exp ((-t) * (1 / a1 + 1 / a2))) :
    deriv (fun t ↦ (Nb / a2 + Na / a1) / (1 / a1 + 1 / a2) + (N0 - (Nb / a2 + Na / a1) / (1 / a1 + 1 / a2)) * exp ((-t) * (1 / a1 + 1 / a2))) t = (-(Nt - Na)) / a1 - (Nt - Nb) / a2 := by
  subst eNt
  have hder : HasDerivAt (fun t ↦ (Nb / a2 + Na / a1) / (1 / a1 + 1 / a2) + (N0 - (Nb / a2 + Na / a1) / (1 / a1 + 1 / a2)) * exp ((-t) * (1 / a1 + 1 / a2))) _ t :=
    (((hasDerivAt_id' _).fun_neg.mul_const (1 / a1 + 1 / a2)).exp.const_mul (N0 - (Nb / a2 + Na / a1) / (1 / a1 + 1 / a2))).const_add ((Nb / a2 + Na / a1) / (1 / a1 + 1 / a2))
  rw [hder.deriv]
  field_simp
  ring

end OccupationOfAnLoPhononMode
